import Mathlib

/-!
# Adsorbed films: spreading pressure, chemical potential and the t-plot of cylindrical pores

A film of num adsorbed molecules covers an area ar of an inert solid at constant temperature. For a condensed film, the Helmholtz energy is taken as −sb·ar + sa·ar²/(2·num) + num·sf. Here sb is the spreading pressure extrapolated linearly to zero area per molecule, −sa is the slope of spreading pressure against area per molecule, and sf is the constant coefficient of num. For a two-dimensional ideal gas, s is the area per molecule and kt is Boltzmann's constant times temperature; its spreading pressure is kt/s.

In an open cylindrical pore of radius rc, the wall carries a film of thickness u1 in one state and u3 in another. The film volumes per unit wall area are g1 and g3.
-/

open Real

namespace AdsorbedFilmsSpreadingPressureChemicalPotential

/-- For a two-dimensional ideal gas, the area per molecule times the derivative of the spreading pressure with respect to that area is −kt/s. -/
theorem ideal_film_area_mul_deriv_spreading_pressure (s kt : ℝ) (hs : 0 < s) (hkt : 0 < kt) :
    s * deriv (fun s ↦ kt / s) s = (-kt) / s := by
  have hder : HasDerivAt (fun s ↦ kt / s) _ s :=
    (hasDerivAt_const _ kt).fun_div (hasDerivAt_id' _) (by positivity)
  rw [hder.deriv]
  field_simp
  ring

/-- The negative derivative of the condensed film's Helmholtz energy with respect to area, at a fixed number of molecules, is sb − sa·ar/num. This is a spreading pressure linear in the area per molecule. -/
theorem spreading_pressure_from_helmholtz_energy (ar num sa sb sf : ℝ) (har : 0 < ar) (hnum : 0 < num) (hsa : 0 < sa) (hsb : 0 < sb)
    (hsf : 0 < sf) :
    -deriv (fun ar ↦ (-sb) * ar + sa * ar ^ 2 / (2 * num) + num * sf) ar = sb - sa * ar / num := by
  have hder : HasDerivAt (fun ar ↦ (-sb) * ar + sa * ar ^ 2 / (2 * num) + num * sf) _ ar :=
    (((hasDerivAt_id' _).const_mul (-sb)).fun_add ((((hasDerivAt_id' _).fun_pow 2).const_mul sa).div_const (2 * num))).add_const (num * sf)
  rw [hder.deriv]
  ring

/-- The derivative of the condensed film's Helmholtz energy with respect to the number of molecules, at fixed area, is sf minus half of sa times the squared area per molecule. -/
theorem chemical_potential_from_helmholtz_energy (ar num sa sb sf : ℝ) (har : 0 < ar) (hnum : 0 < num) (hsa : 0 < sa) (hsb : 0 < sb)
    (hsf : 0 < sf) :
    deriv (fun num ↦ (-sb) * ar + sa * ar ^ 2 / (2 * num) + num * sf) num = sf - sa * (ar / num) ^ 2 / 2 := by
  have hder : HasDerivAt (fun num ↦ (-sb) * ar + sa * ar ^ 2 / (2 * num) + num * sf) _ num :=
    (((hasDerivAt_const _ (sa * ar ^ 2)).fun_div ((hasDerivAt_id' _).const_mul 2) (by positivity)).const_add ((-sb) * ar)).fun_add ((hasDerivAt_id' _).mul_const sf)
  rw [hder.deriv]
  ring

/-- The straight line through two points of film volume per wall area against thickness in a cylindrical pore has slope 1 − (u1 + u3)/(2·rc). -/
theorem cylindrical_film_volume_chord_slope (rc u1 u3 g1 g3 : ℝ) (hrc : 0 < rc) (hu1 : 0 < u1) (hu3 : 0 < u3) (hne : u3 - u1 ≠ 0)
    (eg1 : g1 = u1 - u1 ^ 2 / (2 * rc)) (eg3 : g3 = u3 - u3 ^ 2 / (2 * rc)) :
    (g3 - g1) / (u3 - u1) = 1 - (u1 + u3) / (2 * rc) := by
  subst eg3 eg1
  field_simp
  ring

/-- The straight line through the same two points, extended to zero thickness, has the intercept u1·u3/(2·rc). -/
theorem cylindrical_film_volume_chord_intercept (rc u1 u3 g1 g3 : ℝ) (hrc : 0 < rc) (hu1 : 0 < u1) (hu3 : 0 < u3) (hne : u3 - u1 ≠ 0)
    (eg1 : g1 = u1 - u1 ^ 2 / (2 * rc)) (eg3 : g3 = u3 - u3 ^ 2 / (2 * rc)) :
    g1 - u1 * (g3 - g1) / (u3 - u1) = u1 * u3 / (2 * rc) := by
  subst eg3 eg1
  field_simp
  ring

end AdsorbedFilmsSpreadingPressureChemicalPotential
